import Mathlib

/-!
# Paramagnons in the Hubbard model: symmetrized susceptibility, spin-fluctuation frequency and half-height points

In the random-phase approximation, the paramagnetic Hubbard model with repulsion U and an even band has spin susceptibility χs = χ₀/(1 − Uχ₀). The free susceptibility χ₀ averages (f1 − f2)/(e2 − e1 − w) over k, where e1, e2 are the band energies at k, k+q, f1, f2 their occupations, and w the frequency ω (ħ = 1). At wave-vector distance p from its static maximum χ̄, χ₀ ≈ χ̄(1 − b·p² + iω/W), which defines the coefficient b and damping energy W. For small positive d = 1 − Uχ̄, χs takes the paramagnon form (χ̄/d)/(1 + xi2s·p² − iω/wsfs), with xi2s the squared correlation length and wsfs the spin-fluctuation frequency. The absorption Im χs is then the static spin susceptibility at q times the line shape ω·gam/(ω² + gam²), where gam = wsfs·(1 + xi2s·p²) is the relaxation rate.
-/

open Real

namespace ParamagnonsInTheHubbardModelSymmetrized

/-- For positive energies, occupations and frequency, and nonzero denominators, the average of a term of the free susceptibility and the same term with the two states interchanged equals (f1 − f2)(e2 − e1)/((e2 − e1)² − w²). -/
theorem symmetrized_free_susceptibility_term (e1 e2 f1 f2 w : ℝ) (he1 : 0 < e1) (he2 : 0 < e2) (hf1 : 0 < f1) (hf2 : 0 < f2)
    (hw : 0 < w) (hne : e2 - e1 - w ≠ 0) (hne1 : e1 - e2 - w ≠ 0)
    (hne2 : (e2 - e1) ^ 2 - w ^ 2 ≠ 0) :
    ((f1 - f2) / (e2 - e1 - w) + (f2 - f1) / (e1 - e2 - w)) / 2 = (f1 - f2) * (e2 - e1) / ((e2 - e1) ^ 2 - w ^ 2) := by
  field_simp
  ring

/-- At the frequency ω = (2 + √3)·gam, the paramagnon line shape ω·gam/(ω² + gam²) equals 1/4, half its value at ω = gam. -/
theorem line_shape_eq_quarter_at_upper_half_height_frequency (gam : ℝ) (hgam : 0 < gam) :
    (2 + √3) * gam * gam / (((2 + √3) * gam) ^ 2 + gam ^ 2) = 1 / 4 := by
  grind

/-- At the frequency ω = (2 − √3)·gam, the paramagnon line shape ω·gam/(ω² + gam²) equals 1/4, half its value at ω = gam. -/
theorem line_shape_eq_quarter_at_lower_half_height_frequency (gam : ℝ) (hgam : 0 < gam) (hne : ((2 - √3) * gam) ^ 2 + gam ^ 2 ≠ 0) :
    (2 - √3) * gam * gam / (((2 - √3) * gam) ^ 2 + gam ^ 2) = 1 / 4 := by
  grind

end ParamagnonsInTheHubbardModelSymmetrized
